import Mathlib

/-!
# Potential gradient and ion conductivities at a KCl junction

A KCl bridge meets pure water at uniform temperature and pressure. Every point of the junction is taken as a mixture of the two end solutions, with activities equal to concentrations and the same H⁺ and OH⁻ concentrations everywhere.

In the first theorem, x is the fraction of water in the mixture, cs the KCl concentration of the bridge, so that cs · (1 − x) is the local one, and kw the conductivity due to H⁺ and OH⁻. The molar conductivities of K⁺ and Cl⁻ at the point considered are p and q. Potentials are in units of RT/F.

In the second theorem, p and q are the molar conductivities of K⁺ and Cl⁻ at infinite dilution, and ep · m and ep · n are the changes added to them, with ep a dimensionless scale factor.
-/

open Real

namespace PotentialGradientAndIonConductivitiesAt

/-- If the potential changes with the water fraction x at the rate (p − q) · cs / ((p + q) · cs · (1 − x) + kw), the current contributions of K⁺, Cl⁻ and the water ions add up to zero. -/
theorem current_eq_zero_of_henderson_gradient (p q cs kw x : ℝ) (hp : 0 < p) (hq : 0 < q) (hcs : 0 < cs) (hkw : 0 < kw) (hx : 0 < x)
    (hne : (p + q) * cs * (1 - x) + kw ≠ 0) :
    (-p) * (deriv (fun x ↦ cs * (1 - x)) x + cs * (1 - x) * (p - q) * cs / ((p + q) * cs * (1 - x) + kw)) + q * (deriv (fun x ↦ cs * (1 - x)) x - cs * (1 - x) * (p - q) * cs / ((p + q) * cs * (1 - x) + kw)) - kw * (p - q) * cs / ((p + q) * cs * (1 - x) + kw) = 0 := by
  have hder : HasDerivAt (fun x ↦ cs * (1 - x)) _ x :=
    ((hasDerivAt_id' _).const_sub 1).const_mul cs
  rw [hder.deriv]
  grind

/-- The difference of the K⁺ and Cl⁻ conductivities divided by their sum has, at ep = 0, the derivative (m − n − (p − q) / (p + q) · (m + n)) / (p + q) with respect to ep. -/
theorem deriv_relative_conductivity_difference_at_zero (p q m n : ℝ) (hp : 0 < p) (hq : 0 < q) (hm : 0 < m) (hn : 0 < n)
    (hne : p + q + 0 * (m + n) ≠ 0) :
    deriv (fun ep ↦ (p - q + ep * (m - n)) / (p + q + ep * (m + n))) 0 = (m - n - (p - q) / (p + q) * (m + n)) / (p + q) := by
  have hder : HasDerivAt (fun ep ↦ (p - q + ep * (m - n)) / (p + q + ep * (m + n))) _ 0 :=
    (((hasDerivAt_id' _).mul_const (m - n)).const_add (p - q)).fun_div (((hasDerivAt_id' _).mul_const (m + n)).const_add (p + q)) (by positivity)
  rw [hder.deriv]
  field_simp
  ring

end PotentialGradientAndIonConductivitiesAt
